import Mathlib

/-!
# Delay variance and dispersive delays in an incoherent microwave photonic filter

An incoherent microwave photonic filter adds weighted, delayed copies (taps) of a radio-frequency signal, each on its own optical carrier. For three taps, a0, a1, a2 are the weights and t0, t1, t2 the delays.

The delays can come from one fibre of length Lf, fed by a comb with line spacing dn in ordinary frequency (2π·dn in angular frequency). At optical angular frequency z, the propagation constant is taken as β(z) = β₀ + b1·(z − wc) + b2·(z − wc)²/2. Here wc is the comb's central angular frequency, b1 the group delay per unit length at wc, and b2 = d²β/dz² the group-velocity dispersion. The group delay is the z-derivative of Lf·(β(z) − β₀). Further, wk is one line's angular frequency, cc the vacuum speed of light, and lm the vacuum wavelength, so z = 2π·cc/lm. All theorem variables, including b2, are assumed positive.
-/

open Real

namespace DelayVarianceAndDispersiveDelaysIn

/-- For three taps, the sum over pairs of the product of their weights and their squared delay difference, divided by the squared total weight, equals the weighted variance of the delays: the weighted mean square minus the square of the weighted mean. -/
theorem three_tap_pairwise_delay_sum_eq_variance (a0 a1 a2 t0 t1 t2 : ℝ) (ha0 : 0 < a0) (ha1 : 0 < a1) (ha2 : 0 < a2) (ht0 : 0 < t0)
    (ht1 : 0 < t1) (ht2 : 0 < t2) :
    (a0 * a1 * (t0 - t1) ^ 2 + a0 * a2 * (t0 - t2) ^ 2 + a1 * a2 * (t1 - t2) ^ 2) / (a0 + a1 + a2) ^ 2 = (a0 * t0 ^ 2 + a1 * t1 ^ 2 + a2 * t2 ^ 2) / (a0 + a1 + a2) - ((a0 * t0 + a1 * t1 + a2 * t2) / (a0 + a1 + a2)) ^ 2 := by
  field_simp
  ring

/-- With the quadratic propagation constant, the group delay at wk + 2π·dn minus the group delay at wk is 2π·b2·Lf·dn, which does not depend on wk. -/
theorem group_delay_step_between_neighbouring_comb_lines (b1 b2 wk wc dn Lf : ℝ) (hb1 : 0 < b1) (hb2 : 0 < b2) (hwk : 0 < wk) (hwc : 0 < wc)
    (hdn : 0 < dn) (hLf : 0 < Lf) :
    deriv (fun z ↦ Lf * (b1 * (z - wc) + b2 * (z - wc) ^ 2 / 2)) (wk + 2 * π * dn) - deriv (fun z ↦ Lf * (b1 * (z - wc) + b2 * (z - wc) ^ 2 / 2)) wk = 2 * π * b2 * Lf * dn := by
  have hder1 : HasDerivAt (fun z ↦ Lf * (b1 * (z - wc) + b2 * (z - wc) ^ 2 / 2)) _ (wk + 2 * π * dn) :=
    ((((hasDerivAt_id' _).sub_const wc).const_mul b1).fun_add (((((hasDerivAt_id' _).sub_const wc).fun_pow 2).const_mul b2).div_const 2)).const_mul Lf
  have hder2 : HasDerivAt (fun z ↦ Lf * (b1 * (z - wc) + b2 * (z - wc) ^ 2 / 2)) _ wk :=
    ((((hasDerivAt_id' _).sub_const wc).const_mul b1).fun_add (((((hasDerivAt_id' _).sub_const wc).fun_pow 2).const_mul b2).div_const 2)).const_mul Lf
  rw [hder1.deriv, hder2.deriv]
  ring

/-- The derivative of the group delay per unit length, b1 + b2·(2π·cc/lm − wc), with respect to the vacuum wavelength lm is −2π·cc·b2/lm². -/
theorem wavelength_derivative_of_group_delay_per_length (b1 b2 wc cc lm : ℝ) (hb1 : 0 < b1) (hb2 : 0 < b2) (hwc : 0 < wc) (hcc : 0 < cc)
    (hlm : 0 < lm) :
    deriv (fun lm ↦ b1 + b2 * (2 * π * cc / lm - wc)) lm = (-2) * π * cc * b2 / lm ^ 2 := by
  have hder : HasDerivAt (fun lm ↦ b1 + b2 * (2 * π * cc / lm - wc)) _ lm :=
    ((((hasDerivAt_const _ (2 * π * cc)).fun_div (hasDerivAt_id' _) (by positivity)).sub_const wc).const_mul b2).const_add b1
  rw [hder.deriv]
  ring

end DelayVarianceAndDispersiveDelaysIn
